import Mathlib

/-!
# Arrhenius diffusion during a linear furnace ramp

A dopant diffuses in silicon while the furnace temperature changes linearly in time between a start temperature and a higher peak temperature T₀. The diffusivity is taken to follow the Arrhenius law D = D₀ exp(−Eₐ/(kT)), with constant D₀ and activation energy Eₐ, Boltzmann constant k and absolute temperature T.

The symbol u stands for T₀/T − 1, which is positive below the peak. When the time integral of D over the ramp is rewritten with s = Eₐ/(kT) − Eₐ/(kT₀) as the variable, the integrand contains the factor 1/(1 + u)². The polynomials 1 − 2u and 1 − 2u + 3u² are its expansions in u to first and second order.

In the derivative, x is the absolute temperature T and a is Eₐ/k, so that −a/x is the Arrhenius exponent, equal to ln(D/D₀).
-/

open Real

namespace ArrheniusDiffusionDuringALinearFurnace

/-- The first-order expansion 1 − 2u of the ramp factor 1/(1 + u)², multiplied by (1 + u)², equals 1 − 3u² − 2u³. -/
theorem one_add_sq_mul_first_order_expansion (u : ℝ) (hu : 0 < u) :
    (1 + u) ^ 2 * (1 - 2 * u) = 1 - 3 * u ^ 2 - 2 * u ^ 3 := by
  ring

/-- The second-order expansion 1 − 2u + 3u² of the ramp factor 1/(1 + u)², multiplied by (1 + u)², equals 1 + 4u³ + 3u⁴. -/
theorem one_add_sq_mul_second_order_expansion (u : ℝ) (hu : 0 < u) :
    (1 + u) ^ 2 * (1 - 2 * u + 3 * u ^ 2) = 1 + 4 * u ^ 3 + 3 * u ^ 4 := by
  ring

/-- The derivative of the Arrhenius exponent −a/x with respect to the temperature x is a/x². -/
theorem deriv_arrhenius_exponent (x a : ℝ) (hx : 0 < x) (ha : 0 < a) :
    deriv (fun x ↦ (-a) / x) x = a / x ^ 2 := by
  have hder : HasDerivAt (fun x ↦ (-a) / x) _ x :=
    (hasDerivAt_const _ (-a)).fun_div (hasDerivAt_id' _) (by positivity)
  rw [hder.deriv]
  ring

end ArrheniusDiffusionDuringALinearFurnace
